import Mathlib

/-!
# Valley repopulation and mobility gain in a strained silicon film

A bulk-like (001) silicon film under biaxial strain has six parabolic conduction valleys. The two on the film normal lie an energy D below the four in-plane ones (D > 0 for tension). Assume Boltzmann statistics, a weak field, equal densities of states, strain-independent masses and one constant relaxation time. The in-plane mobility divided by its unstrained value is then the gain G = 1 + A·s, with mass factor A and population factor s.

Here x = D/(k_B·T) is the valley splitting over the thermal energy, proportional to strain, and y = exp(x). The fraction of electrons in the in-plane valleys is fsym, and ssym is s = 1 − 3·fsym/2. The transverse effective mass is mt, and r is the longitudinal-to-transverse mass ratio, so the longitudinal mass is r·mt and A = (r·mt − mt)/(2·r·mt + mt).
-/

open Real

namespace ValleyRepopulationAndMobilityGainIn

/-- With four in-plane valleys of Boltzmann weight exp(−x) and two normal valleys of weight 1, the fraction of electrons in the in-plane valleys equals 2/(2 + exp(x)). -/
theorem in_plane_valley_fraction_from_boltzmann_weights (x fsym : ℝ) (efsym : fsym = 2 / (2 + exp x)) :
    4 * exp (-x) / (2 + 4 * exp (-x)) = fsym := by
  subst efsym
  simp only [Real.exp_add, Real.exp_sub, Real.exp_neg]
  field_simp
  ring

/-- For the in-plane fraction fsym = 2/(2 + exp(x)), the population factor 1 − 3·fsym/2 equals (exp(x) − 1)/(exp(x) + 2). -/
theorem population_factor_closed_form (x fsym ssym : ℝ) (efsym : fsym = 2 / (2 + exp x))
    (essym : ssym = (exp x - 1) / (exp x + 2)) :
    1 - 3 * fsym / 2 = ssym := by
  subst essym efsym
  field_simp
  ring

/-- For y > 0, the expression (y + 1)(y + 2)/(y² + 2), which is the factor by which doubling a nonzero strain multiplies the excess gain G − 1, equals 2 + (y − 1)(2 − y)/(y² + 2). -/
theorem strain_doubling_ratio_eq_two_plus_correction (y : ℝ) (hy : 0 < y) :
    (y + 1) * (y + 2) / (y ^ 2 + 2) = 2 + (y - 1) * (2 - y) / (y ^ 2 + 2) := by
  field_simp
  ring

/-- For positive masses, the mass factor A depends only on the mass ratio r and equals (r − 1)/(2r + 1). -/
theorem mass_factor_in_terms_of_mass_ratio (mt r : ℝ) (hmt : 0 < mt) (hr : 0 < r) :
    (r * mt - mt) / (2 * (r * mt) + mt) = (r - 1) / (2 * r + 1) := by
  field_simp

/-- For r > 0, the mass factor A = (r − 1)/(2r + 1) multiplied by r + 1/2 equals (r − 1)/2. -/
theorem mass_factor_times_ratio_plus_half (r : ℝ) (hr : 0 < r) :
    (r + 1 / 2) * (r - 1) / (2 * r + 1) = (r - 1) / 2 := by
  field_simp

/-- For r > 0, the gain 1 + A, which corresponds to empty in-plane valleys (s = 1), equals 3r/(2r + 1). -/
theorem gain_with_empty_in_plane_valleys (r : ℝ) (hr : 0 < r) :
    1 + (r - 1) / (2 * r + 1) = 3 * r / (2 * r + 1) := by
  field_simp
  ring

end ValleyRepopulationAndMobilityGainIn
